import Mathlib

/-!
# Hole barriers and electric field in a NiSi₂/Si/NiSi₂ cell

An undoped silicon slab of thickness L lies between two different NiSi₂ interfaces, A at z = 0 and B at z = L, where z is the position along the stacking direction. Both silicide grains share one Fermi level E_F. The slab interior carries no macroscopic charge, so by Poisson's equation p(z) = E_F − E_v(z), with E_v the valence band edge, is linear there. The hole Schottky barriers pA and pB are the energies obtained by extrapolating p to A and B. The theorems take the profile as p(z) = pA + (pB − pA)·z/L. With q0 the elementary charge, the electric field along z is −d(p/q0)/dz. The length d is the distance by which the plane of interface A is misplaced towards B. The quantities L, pA, pB, q0, z and d are taken to be positive.
-/

open Real

namespace HoleBarriersAndElectricFieldIn

/-- For the linear profile, the electric field along z, −d(p/q0)/dz, equals (pA − pB)/(q0·L). -/
theorem field_eq_barrier_difference_over_charge_times_thickness (z L pA pB q0 : ℝ) (hz : 0 < z) (hL : 0 < L) (hpA : 0 < pA) (hpB : 0 < pB) (hq0 : 0 < q0) :
    -deriv (fun z ↦ (pA + (pB - pA) * z / L) / q0) z = (pA - pB) / (q0 * L) := by
  have hder : HasDerivAt (fun z ↦ (pA + (pB - pA) * z / L) / q0) _ z :=
    ((((hasDerivAt_id' _).const_mul (pB - pA)).div_const L).const_add pA).div_const q0
  rw [hder.deriv]
  ring

/-- Reading the linear profile at z = d instead of z = 0 changes the hole barrier obtained for interface A by (pB − pA)·d/L. -/
theorem barrier_shift_from_misplaced_interface_plane (L pA pB d : ℝ) (hL : 0 < L) (hpA : 0 < pA) (hpB : 0 < pB) (hd : 0 < d) :
    pA + (pB - pA) * d / L - pA = (pB - pA) * d / L := by
  ring

end HoleBarriersAndElectricFieldIn
